import Mathlib

/-!
# Wafer grinding: entry and exit cosines of the covered arc at radius W/2

A rotating cup wheel thins a rotating wafer. Their vertical axes are a distance R > 0 apart. The wheel's abrasive rim has radial width W > 0 and covers distances from R − W/2 to R + W/2 from the wheel axis, so its middle circle has radius R and passes through the wafer centre.

On a wafer circle of radius r, let φ be the polar angle from the direction of the wheel axis, with 0 ≤ φ ≤ π on the cutting side. For W/2 ≤ r ≤ 2R − W/2, the law of cosines gives the angles at which this circle enters and leaves the rim:

cos φ_in = (r² + RW − W²/4)/(2Rr),
cos φ_out = (r² − RW − W²/4)/(2Rr).

The theorems evaluate these two expressions at r = W/2.
-/

open Real

namespace WaferGrindingEntryAndExitCosines

/-- For the wafer circle of radius r = W/2, the expression for the cosine of the angle at which it enters the rim equals 1. -/
theorem entry_cosine_eq_one_at_half_rim_width (R W : ℝ) (hR : 0 < R) (hW : 0 < W) :
    ((W / 2) ^ 2 + R * W - W ^ 2 / 4) / (2 * R * (W / 2)) = 1 := by
  field_simp
  ring

/-- For the wafer circle of radius r = W/2, the expression for the cosine of the angle at which it leaves the rim equals −1. -/
theorem exit_cosine_eq_neg_one_at_half_rim_width (R W : ℝ) (hR : 0 < R) (hW : 0 < W) :
    ((W / 2) ^ 2 - R * W - W ^ 2 / 4) / (2 * R * (W / 2)) = -1 := by
  field_simp
  ring

end WaferGrindingEntryAndExitCosines
